import Mathlib

/-!
# The direct correlation function with and without the Percus–Yevick closure

Consider a homogeneous, isotropic classical fluid with pair potential v(r) at inverse temperature β = 1/(k_B T). The pair distribution function is g = exp(−βv)·y, where y is the cavity function, and the Mayer function is f = exp(−βv) − 1. The direct correlation function c, defined by the Ornstein–Zernike equation, and the indirect correlation function γ are related by c = g − 1 − γ. The Percus–Yevick closure is the approximation y = 1 + γ. The term it omits is d = y − 1 − γ, so that y = 1 + γ + d holds exactly.

The theorems are algebraic identities between real values at one separation r where the potential is finite. In them, u is βv(r), gam is γ(r), and dd is d(r).
-/

open Real

namespace TheDirectCorrelationFunctionWithAnd

/-- With the Percus–Yevick closure y = 1 + γ, the direct correlation function c = g − 1 − γ equals the Mayer function times the cavity function: c = f·(1 + γ). -/
theorem percus_yevick_direct_correlation_eq_mayer_mul_cavity (u gam : ℝ) :
    exp (-u) * (1 + gam) - 1 - gam = (exp (-u) - 1) * (1 + gam) := by
  ring

/-- With the Percus–Yevick closure, where g = exp(−βv)·(1 + γ), the direct correlation function c = g − 1 − γ equals (1 − exp(βv))·g. -/
theorem percus_yevick_direct_correlation_in_terms_of_pair_distribution (u gam : ℝ) :
    exp (-u) * (1 + gam) - 1 - gam = (1 - exp u) * exp (-u) * (1 + gam) := by
  simp only [Real.exp_add, Real.exp_sub, Real.exp_neg]
  field_simp
  ring

/-- Without the closure, where y = 1 + γ + d, the direct correlation function c = g − 1 − γ equals f·y + d. -/
theorem direct_correlation_eq_mayer_mul_cavity_add_omitted_term (u gam dd : ℝ) :
    exp (-u) * (1 + gam + dd) - 1 - gam = (exp (-u) - 1) * (1 + gam + dd) + dd := by
  ring

end TheDirectCorrelationFunctionWithAnd
